import Mathlib

/-!
# Crystallisation of a thin amorphous film: Avrami law

A uniform, laterally unbounded amorphous film is annealed. After an incubation time, nuclei appear independently at a constant rate I per unit time and per unit area of amorphous film. Each spans the film thickness from birth, starts with zero radius and grows radially at constant speed v until grains meet. The crystalline area fraction is then X = 1 − exp(−Λ), with Λ = πIv²u³/3. Here u is the growth time, counted from the end of incubation. Λ is the extended area fraction: the mean number of discs over a point if all discs grew freely and nuclei also formed inside crystals at rate I.

In the first theorem, k = πI. In the second, k = πIv²/3, y is the anneal time and c the incubation time, so that u = y − c and Λ = k(y − c)³.
-/

open Real

namespace CrystallisationOfAThinAmorphousFilm

/-- The crystalline area fraction 1 − exp(−kv²u³/3) has the derivative kv²u² exp(−kv²u³/3) with respect to the growth time u. -/
theorem deriv_crystalline_fraction_wrt_growth_time (u v k : ℝ) (hu : 0 < u) (hv : 0 < v) (hk : 0 < k) :
    deriv (fun u ↦ 1 - exp ((-k) * v ^ 2 * u ^ 3 / 3)) u = k * v ^ 2 * u ^ 2 * exp ((-k) * v ^ 2 * u ^ 3 / 3) := by
  have hder : HasDerivAt (fun u ↦ 1 - exp ((-k) * v ^ 2 * u ^ 3 / 3)) _ u :=
    ((((hasDerivAt_id' _).fun_pow 3).const_mul ((-k) * v ^ 2)).div_const 3).exp.const_sub 1
  rw [hder.deriv]
  ring

/-- The logarithmic slope d ln Λ/d ln y of the extended area fraction Λ = k(y − c)³ against the anneal time y is 3y/(y − c). -/
theorem log_slope_of_extended_fraction_in_anneal_time (k y c : ℝ) (hk : 0 < k) (hy : 0 < y) (hc : 0 < c) (hne : y - c ≠ 0) :
    y * deriv (fun y ↦ log (k * (y - c) ^ 3)) y = 3 * y / (y - c) := by
  have hder : HasDerivAt (fun y ↦ log (k * (y - c) ^ 3)) _ y :=
    ((((hasDerivAt_id' _).sub_const c).fun_pow 3).const_mul k).log (by positivity)
  rw [hder.deriv]
  field_simp
  ring

end CrystallisationOfAThinAmorphousFilm
